import Mathlib

/-!
# Frequency identities for the Coriolis contribution to the Herman–Wallis coefficient of a linear molecule

In a linear molecule, Coriolis coupling mixes bending states into both levels of a stretching fundamental. The premises are harmonic vibrations, a fixed moment of inertia, a dipole moment linear in the coordinates, and first order in the coupling. One bend then changes a line's transition moment in proportion to (m + 1)/ρ − ρ(m − 1) = (1/ρ − ρ)m + (1/ρ + ρ), where m = J″ + 1 in the R branch, m = −J″ in the P branch, and J″ is the lower level's rotational quantum number. The theorems are algebraic identities for these two coefficients.

Here wk is the harmonic wavenumber ωₖ of the stretch, ws is the harmonic wavenumber ωₛ of the bend, and rho is ρ = (ωₖ − ωₛ)/(ωₖ + ωₛ). Both wavenumbers are positive, and ρ and ωₖ² − ωₛ² are nonzero.
-/

open Real

namespace FrequencyIdentitiesForTheCoriolisContribution

/-- For distinct positive stretch and bend wavenumbers ωₖ and ωₛ, the ratio ρ = (ωₖ − ωₛ)/(ωₖ + ωₛ) satisfies 1/ρ − ρ = 4ωₖωₛ/(ωₖ² − ωₛ²). -/
theorem inv_rho_sub_rho_in_wavenumbers (wk ws rho : ℝ) (hwk : 0 < wk) (hws : 0 < ws) (hne : rho ≠ 0)
    (hne1 : wk ^ 2 - ws ^ 2 ≠ 0) (erho : rho = (wk - ws) / (wk + ws)) :
    1 / rho - rho = 4 * wk * ws / (wk ^ 2 - ws ^ 2) := by
  subst erho
  grind

/-- For distinct positive stretch and bend wavenumbers ωₖ and ωₛ, the ratio ρ = (ωₖ − ωₛ)/(ωₖ + ωₛ) satisfies 1/ρ + ρ = 2(ωₖ² + ωₛ²)/(ωₖ² − ωₛ²). -/
theorem inv_rho_add_rho_in_wavenumbers (wk ws rho : ℝ) (hwk : 0 < wk) (hws : 0 < ws) (hne : rho ≠ 0)
    (hne1 : wk ^ 2 - ws ^ 2 ≠ 0) (erho : rho = (wk - ws) / (wk + ws)) :
    1 / rho + rho = 2 * (wk ^ 2 + ws ^ 2) / (wk ^ 2 - ws ^ 2) := by
  subst erho
  grind

end FrequencyIdentitiesForTheCoriolisContribution
